import Mathlib

/-!
# Repulsion and width of a moving pair of Shockley partials

Two straight, parallel Shockley partials glide on one plane, joined by a stacking fault of width w. Their mobilities m1 (leading) and m2 (trailing) are velocity per total glide force per unit length. Inertia is neglected, and the applied forces are constant.

The elastic repulsion per unit length is k/w. The constant g is the fault energy per unit area minus the applied stretching force (m1·f1 − m2·f2)/(m1 + m2), where f1 and f2 are the applied glide forces per unit length on the leading and trailing partial. The width then changes at the rate (m1 + m2)(k/w − g). Time is s, and wa is the width at s = 0.

In an isotropic medium, k is μb²/(2π) times an orientation factor, with shear modulus μ and partial Burgers vector length b. The symbol q is minus the Poisson ratio, so q > 0 means a negative Poisson ratio.
-/

open Real

namespace RepulsionAndWidthOfAMoving

/-- For a 30° and a 90° partial in an isotropic medium with negative Poisson ratio −q, the orientation factor of the elastic repulsion is 1/(2(1 + q)). -/
theorem orientation_factor_of_repulsion_for_30_and_90_degree_partials (q : ℝ) (hq : 0 < q) :
    cos (π / 6) * cos (π / 2) + sin (π / 6) * sin (π / 2) / (1 + q) = 1 / (2 * (1 + q)) := by
  simp
  ring

/-- For positive g, the derivative of the widening rate with respect to the width, taken at the steady width k/g, is −(m1 + m2)g²/k. -/
theorem deriv_of_widening_rate_at_steady_width (m1 m2 k g : ℝ) (hm1 : 0 < m1) (hm2 : 0 < m2) (hk : 0 < k) (hg : 0 < g) :
    deriv (fun w ↦ (m1 + m2) * (k / w - g)) (k / g) = (-(m1 + m2)) * g ^ 2 / k := by
  have hder : HasDerivAt (fun w ↦ (m1 + m2) * (k / w - g)) _ (k / g) :=
    (((hasDerivAt_const _ k).fun_div (hasDerivAt_id' _) (by positivity)).sub_const g).const_mul (m1 + m2)
  rw [hder.deriv]
  field_simp
  ring

/-- The width √(wa² + 2(m1 + m2)ks) grows at time s > 0 at the rate (m1 + m2)k divided by the width itself, which is the rate law for g = 0. -/
theorem square_root_width_satisfies_rate_law_at_zero_g (m1 m2 k s wa : ℝ) (hm1 : 0 < m1) (hm2 : 0 < m2) (hk : 0 < k) (hs : 0 < s) (hwa : 0 < wa) :
    deriv (fun s ↦ √(wa ^ 2 + 2 * (m1 + m2) * k * s)) s = (m1 + m2) * k / √(wa ^ 2 + 2 * (m1 + m2) * k * s) := by
  have hder : HasDerivAt (fun s ↦ √(wa ^ 2 + 2 * (m1 + m2) * k * s)) _ s :=
    (((hasDerivAt_id' _).const_mul (2 * (m1 + m2) * k)).const_add (wa ^ 2)).sqrt (by positivity)
  rw [hder.deriv]
  ring

end RepulsionAndWidthOfAMoving
